import Mathlib

/-!
# Unequal-time commutators of a driven quantum oscillator and the N₂ stretch

A quantum oscillator of mass m and angular frequency w is driven by a prescribed force: H = p²/(2m) + ½·m·w²·x² − F(t)·x, with [x, p] = i·hb, where hb is the reduced Planck constant. For Heisenberg operators at times t and u, the momentum is m times the time derivative of the position, and [x(t), x(u)] = i·hb/(m·w)·sin(w(u − t)), whatever the force. These facts are taken as given. The first two theorems differentiate the real functions that multiply i in the commutators; t, u, m, w and hb are positive.

The N₂ stretch is modelled as such an oscillator: two atoms, each of mass Ms, move along a fixed axis, joined by a harmonic bond. Their momenta pa and pb are treated as real numbers in the last theorem.
-/

open Real

namespace UnequalTimeCommutatorsOfADriven

/-- The mass m times the u-derivative of hb/(m·w)·sin(w(u − t)), the coefficient of i in [x(t), x(u)], equals hb·cos(w(u − t)), the coefficient of i in [x(t), p(u)]. -/
theorem mass_mul_deriv_position_commutator_coefficient (t u m w hb : ℝ) (ht : 0 < t) (hu : 0 < u) (hm : 0 < m) (hw : 0 < w) (hhb : 0 < hb) :
    m * deriv (fun u ↦ hb / (m * w) * sin (w * (u - t))) u = hb * cos (w * (u - t)) := by
  have hder : HasDerivAt (fun u ↦ hb / (m * w) * sin (w * (u - t))) _ u :=
    (((hasDerivAt_id' _).sub_const t).const_mul w).sin.const_mul (hb / (m * w))
  rw [hder.deriv]
  field_simp

/-- The mass m times the t-derivative of hb·cos(w(u − t)), the coefficient of i in [x(t), p(u)], equals hb·m·w·sin(w(u − t)), the coefficient of i in [p(t), p(u)]. -/
theorem mass_mul_deriv_position_momentum_commutator_coefficient (t u m w hb : ℝ) (ht : 0 < t) (hu : 0 < u) (hm : 0 < m) (hw : 0 < w) (hhb : 0 < hb) :
    m * deriv (fun t ↦ hb * cos (w * (u - t))) t = hb * m * w * sin (w * (u - t)) := by
  have hder : HasDerivAt (fun t ↦ hb * cos (w * (u - t))) _ t :=
    (((hasDerivAt_id' _).const_sub u).const_mul w).cos.const_mul hb
  rw [hder.deriv]
  ring

/-- The kinetic energy of two atoms of equal mass Ms is the sum of a centre-of-mass term, with total momentum pa + pb and total mass 2·Ms, and a relative term, with momentum (pb − pa)/2 and reduced mass Ms/2. -/
theorem kinetic_energy_eq_centre_of_mass_add_relative (Ms pa pb : ℝ) (hMs : 0 < Ms) :
    (pa ^ 2 + pb ^ 2) / (2 * Ms) = (pa + pb) ^ 2 / (4 * Ms) + ((pb - pa) / 2) ^ 2 / (2 * (Ms / 2)) := by
  ring

end UnequalTimeCommutatorsOfADriven
